import Mathlib

/-!
# Time cutoff and error exponents for quantised pumping on a gapped ring

Bosons on a ring with short-range hopping, on-site interactions and a boundary twist are pumped slowly, and the ground state stays unique and gapped. The dependence of the pumped number on the twist is bounded by replacing energy denominators with a time integral of Gaussian cutoff τ, split at |s| = s₀. Up to prefactors, the errors are exp(−μ(ℓ − v·s₀)) from the Lieb–Robinson bound at distance ℓ = L/4 with decay rate μ, exp(−s₀²/(2τ²)) from the tails of the integral, and exp(−Δ²τ²/2) from replacing the denominators.

With ħ = 1, Ls is the ring length L in sites, vs the Lieb–Robinson velocity v, and Ds the lower bound Δ on the gap, all positive. The splitting time s₀ is szero, chosen as (L/4)/(2v). The squared cutoff τ² is tausq, chosen as s₀/Δ. The theorems evaluate the exponents for these choices.
-/

open Real

namespace TimeCutoffAndErrorExponentsFor

/-- At the splitting time s₀ = (L/4)/(2v), the distance L/4 exceeds the Lieb–Robinson light-cone radius v·s₀ by L/8. -/
theorem distance_beyond_light_cone_at_splitting_time (Ls vs szero : ℝ) (hLs : 0 < Ls) (hvs : 0 < vs) (eszero : szero = Ls / 4 / (2 * vs)) :
    Ls / 4 - vs * szero = Ls / 8 := by
  subst eszero
  field_simp
  ring

/-- For s₀ = (L/4)/(2v) and τ² = s₀/Δ, the exponent s₀²/(2τ²) of the Gaussian tails equals ΔL/(16v). -/
theorem gaussian_tail_exponent_linear_in_ring_length (Ls vs Ds szero tausq : ℝ) (hLs : 0 < Ls) (hvs : 0 < vs) (hDs : 0 < Ds)
    (eszero : szero = Ls / 4 / (2 * vs)) (etausq : tausq = szero / Ds) :
    szero ^ 2 / (2 * tausq) = Ds * Ls / (16 * vs) := by
  subst etausq eszero
  field_simp
  ring

/-- For s₀ = (L/4)/(2v) and τ² = s₀/Δ, the exponent Δ²τ²/2 of the error from replacing the energy denominators equals ΔL/(16v). -/
theorem gap_error_exponent_linear_in_ring_length (Ls vs Ds szero tausq : ℝ) (hLs : 0 < Ls) (hvs : 0 < vs) (hDs : 0 < Ds)
    (eszero : szero = Ls / 4 / (2 * vs)) (etausq : tausq = szero / Ds) :
    Ds ^ 2 * tausq / 2 = Ds * Ls / (16 * vs) := by
  subst etausq eszero
  field_simp
  ring

end TimeCutoffAndErrorExponentsFor
